import Mathlib

/-!
# Atom count and Gibbs energy slope for the reaction of a metal oxide with silicon

A metal M forms an oxide MO_y and a silicide MSi_x, with x, y > 0. They are linked by the reaction

MO_y + (x + y/2) Si → MSi_x + (y/2) SiO₂.

Temperature and pressure are fixed, every phase is a bulk phase of fixed composition, and interface and strain energies are left out. G1, G2, G3 and G4 are the molar Gibbs energies of MO_y, Si, MSi_x and SiO₂ per mole of formula units, and n1, n2, n3 and n4 are their starting amounts. At extent of reaction xi, the amounts are n1 − xi, n2 − (x + y/2)·xi, n3 + xi and n4 + (y/2)·xi. The total Gibbs energy is the sum of each amount times its molar Gibbs energy. D is the reaction Gibbs energy, ΔG = G3 + (y/2)·G4 − G1 − (x + y/2)·G2.
-/

open Real

namespace AtomCountAndGibbsEnergySlope

/-- One mole of MO_y, with 1 + y moles of atoms, and x + y/2 moles of Si together contain 1 + x + 3y/2 moles of atoms. -/
theorem reactant_atom_total (x y : ℝ) (hx : 0 < x) (hy : 0 < y) :
    1 + y + (x + y / 2) = 1 + x + 3 * y / 2 := by
  ring

/-- At every extent of reaction xi, the derivative of the total Gibbs energy of the four phases with respect to xi equals the reaction Gibbs energy D. -/
theorem gibbs_energy_deriv_extent_eq_reaction_gibbs_energy (x y G1 G2 G3 G4 xi n1 n2 n3 n4 D : ℝ) (hx : 0 < x) (hy : 0 < y)
    (eD : D = G3 + y / 2 * G4 - G1 - (x + y / 2) * G2) :
    deriv (fun xi ↦ (n1 - xi) * G1 + (n2 - (x + y / 2) * xi) * G2 + (n3 + xi) * G3 + (n4 + y / 2 * xi) * G4) xi = D := by
  subst eD
  have hder : HasDerivAt (fun xi ↦ (n1 - xi) * G1 + (n2 - (x + y / 2) * xi) * G2 + (n3 + xi) * G3 + (n4 + y / 2 * xi) * G4) _ xi :=
    (((((hasDerivAt_id' _).const_sub n1).mul_const G1).fun_add ((((hasDerivAt_id' _).const_mul (x + y / 2)).const_sub n2).mul_const G2)).fun_add (((hasDerivAt_id' _).const_add n3).mul_const G3)).fun_add ((((hasDerivAt_id' _).const_mul (y / 2)).const_add n4).mul_const G4)
  rw [hder.deriv]
  ring

end AtomCountAndGibbsEnergySlope
